import Mathlib

/-!
# Electron growth through F₂ depletion in a discharge

In a spatially uniform discharge containing F₂, electrons are produced by ionisation at a constant frequency and lost by dissociative attachment to F₂. Each attachment event removes one F₂ molecule; other losses and sources of electrons and F₂ are left out. The ionisation frequency equals the initial attachment frequency kk·a.

Here a is the initial F₂ density, b the initial electron density and kk the rate coefficient of attachment. The depletion variable u is −ln(F/a), where F is the current F₂ density, so F = a·exp(−u) and the consumed fraction of F₂ is 1 − exp(−u). The F₂ balance gives du/dt = kk·n, where n is the electron density. The density relation is n = b + a·(exp(−u) − 1 + u).
-/

open Real

namespace ElectronGrowthThroughFDepletionIn

/-- For the electron density n = b + a·(exp(−u) − 1 + u), the derivative dn/du multiplied by du/dt = kk·n equals the ionisation rate minus the attachment rate, kk·(a − F)·n. -/
theorem density_relation_satisfies_electron_balance (a b u kk : ℝ) (ha : 0 < a) (hb : 0 < b) (hu : 0 < u) (hkk : 0 < kk) :
    deriv (fun u ↦ b + a * (exp (-u) - 1 + u)) u * kk * (b + a * (exp (-u) - 1 + u)) = kk * (a - a * exp (-u)) * (b + a * (exp (-u) - 1 + u)) := by
  have hder : HasDerivAt (fun u ↦ b + a * (exp (-u) - 1 + u)) _ u :=
    ((((hasDerivAt_id' _).fun_neg.exp.sub_const 1).fun_add (hasDerivAt_id' _)).const_mul a).const_add b
  rw [hder.deriv]
  ring

/-- Take twice the rise in electron density divided by the initial F₂ density, minus the square of the consumed fraction of F₂. The derivative of this difference with respect to u is twice the square of the consumed fraction. -/
theorem deriv_twice_scaled_density_rise_sub_sq_consumed_fraction (u : ℝ) (hu : 0 < u) :
    deriv (fun u ↦ 2 * (exp (-u) - 1 + u) - (1 - exp (-u)) ^ 2) u = 2 * (1 - exp (-u)) ^ 2 := by
  have hder : HasDerivAt (fun u ↦ 2 * (exp (-u) - 1 + u) - (1 - exp (-u)) ^ 2) _ u :=
    ((((hasDerivAt_id' _).fun_neg.exp.sub_const 1).fun_add (hasDerivAt_id' _)).const_mul 2).fun_sub (((hasDerivAt_id' _).fun_neg.exp.const_sub 1).fun_pow 2)
  rw [hder.deriv]
  ring

end ElectronGrowthThroughFDepletionIn
